import Mathlib

/-!
# Three-dimensional Poole-Frenkel enhancement of donor ionisation

An electron escapes thermally from a Coulomb donor in an isotropic medium of permittivity ε, at temperature T, in a uniform field F. The bound level stays fixed. Escape follows straight rays, with a prefactor independent of direction and field. On a downhill ray at angle θ to the field's force, the barrier drops by ΔE₀√(cos θ) without vanishing, where ΔE₀ = √(q³F/(πε)) and q is the elementary charge. Uphill rays keep their zero-field rate.

In the theorems, y = ΔE₀/(kT), with k the Boltzmann constant. Rf = 1/2 + Gf is the direction-averaged emission rate divided by its zero-field value. The uphill hemisphere contributes 1/2 and the downhill hemisphere Gf = [1 + (y − 1)exp(y)]/y². These closed forms are taken as given. dRf denotes [(y² − 2y + 2)exp(y) − 2]/y³, shown to be the derivative of Rf with respect to y.
-/

open Real

namespace ThreeDimensionalPooleFrenkelEnhancementOf

/-- For y > 0, the enhancement ratio Rf = 1/2 + Gf equals exp(y)/y times the factor 1 − 1/y + exp(−y)(1/y + y/2). -/
theorem enhancement_ratio_factored_form (y Gf Rf : ℝ) (hy : 0 < y) (eGf : Gf = (1 + (y - 1) * exp y) / y ^ 2)
    (eRf : Rf = 1 / 2 + Gf) :
    Rf = exp y / y * (1 - 1 / y + exp (-y) * (1 / y + y / 2)) := by
  subst eRf eGf
  simp only [Real.exp_add, Real.exp_sub, Real.exp_neg]
  field_simp
  ring

/-- For y > 0, the derivative of the enhancement ratio 1/2 + [1 + (y − 1)exp(y)]/y² with respect to y is dRf = [(y² − 2y + 2)exp(y) − 2]/y³. -/
theorem enhancement_ratio_derivative (y dRf : ℝ) (hy : 0 < y) (edRf : dRf = ((y ^ 2 - 2 * y + 2) * exp y - 2) / y ^ 3) :
    deriv (fun y ↦ 1 / 2 + (1 + (y - 1) * exp y) / y ^ 2) y = dRf := by
  subst edRf
  have hder : HasDerivAt (fun y ↦ 1 / 2 + (1 + (y - 1) * exp y) / y ^ 2) _ y :=
    (((((hasDerivAt_id' _).sub_const 1).fun_mul (hasDerivAt_id' _).exp).const_add 1).fun_div ((hasDerivAt_id' _).fun_pow 2) (by positivity)).const_add (1 / 2)
  rw [hder.deriv]
  field_simp
  ring

/-- For y > 0, the closed form dRf of the derivative of the enhancement ratio equals exp(y)/y − 2Gf/y, where Gf is the contribution of the downhill hemisphere. -/
theorem enhancement_derivative_in_terms_of_downhill_contribution (y Gf dRf : ℝ) (hy : 0 < y) (eGf : Gf = (1 + (y - 1) * exp y) / y ^ 2)
    (edRf : dRf = ((y ^ 2 - 2 * y + 2) * exp y - 2) / y ^ 3) :
    exp y / y - 2 * Gf / y = dRf := by
  subst edRf eGf
  field_simp
  ring

end ThreeDimensionalPooleFrenkelEnhancementOf
